import Mathlib

/-!
# Relative motion and p-wave matching in the extended Overhauser model

In the extended Overhauser model, two electrons of a uniform gas scatter through a screened repulsion that vanishes beyond the Wigner–Seitz radius r_s. Hartree atomic units are used. The real numbers k1, k2 and r1, r2 are the electrons' incident momenta and positions along one Cartesian axis. The scaled separation is s = r/r_s, with r the distance between the electrons. The scaled wavenumber is q = k·r_s, with k half the magnitude of their momentum difference.

Rout is the p-wave (l = 1) radial function outside the potential, s ≥ 1, and d is its phase shift. Inside, the radial function is proportional to s·Σ cₘsᵐ, with c₀ = 1. Matching at s = 1 involves the sums F = Σ cₘ and G = Σ (m+3)cₘ, whose values without interaction are Ffree and Gfree. The closed forms of Rout, Ffree and Gfree are taken as hypotheses.
-/

open Real

namespace RelativeMotionAndPWaveMatching

/-- For s > 0 and q > 0, the outer p-wave function Rout = sin(qs + d)/(qs)² − cos(qs + d)/(qs) satisfies 2·Rout + s·dRout/ds = sin(qs + d). -/
theorem outer_p_wave_value_slope_identity (s q d Rout : ℝ) (hs : 0 < s) (hq : 0 < q)
    (eRout : Rout = sin (q * s + d) / (q * s) ^ 2 - cos (q * s + d) / (q * s)) :
    2 * Rout + s * deriv (fun s ↦ sin (q * s + d) / (q * s) ^ 2 - cos (q * s + d) / (q * s)) s = sin (q * s + d) := by
  subst eRout
  have hder : HasDerivAt (fun s ↦ sin (q * s + d) / (q * s) ^ 2 - cos (q * s + d) / (q * s)) _ s :=
    ((((hasDerivAt_id' _).const_mul q).add_const d).sin.fun_div (((hasDerivAt_id' _).const_mul q).fun_pow 2) (by positivity)).fun_sub ((((hasDerivAt_id' _).const_mul q).add_const d).cos.fun_div ((hasDerivAt_id' _).const_mul q) (by positivity))
  rw [hder.deriv]
  field_simp
  ring

/-- Along one axis, the phase k1·r1 + k2·r2 of two plane waves equals the total momentum k1 + k2 times the centre-of-mass position (r1 + r2)/2, plus the relative momentum (k1 − k2)/2 times the separation r1 − r2. -/
theorem pair_phase_splits_into_centre_of_mass_and_relative (k1 k2 r1 r2 : ℝ) :
    k1 * r1 + k2 * r2 = (k1 + k2) * (r1 + r2) / 2 + (k1 - k2) * (r1 - r2) / 2 := by
  ring

/-- Along one axis, the kinetic energy k1²/2 + k2²/2 of two electrons equals the centre-of-mass energy (k1 + k2)²/4 plus the relative energy (k1 − k2)²/4. -/
theorem kinetic_energy_splits_into_centre_of_mass_and_relative (k1 k2 : ℝ) :
    k1 ^ 2 / 2 + k2 ^ 2 / 2 = (k1 + k2) ^ 2 / 4 + (k1 - k2) ^ 2 / 4 := by
  ring

/-- For q > 0, the non-interacting closed forms Ffree = 3(sin q − q·cos q)/q³ and Gfree = 3(sin q)/q satisfy 3·Ffree + q·dFfree/dq = Gfree. -/
theorem free_p_wave_matching_sums_derivative_relation (q Ffree Gfree : ℝ) (hq : 0 < q) (eFfree : Ffree = 3 * (sin q - q * cos q) / q ^ 3)
    (eGfree : Gfree = 3 * sin q / q) :
    3 * Ffree + q * deriv (fun q ↦ 3 * (sin q - q * cos q) / q ^ 3) q = Gfree := by
  subst eGfree eFfree
  have hder : HasDerivAt (fun q ↦ 3 * (sin q - q * cos q) / q ^ 3) _ q :=
    (((hasDerivAt_id' _).sin.fun_sub ((hasDerivAt_id' _).fun_mul (hasDerivAt_id' _).cos)).const_mul 3).fun_div ((hasDerivAt_id' _).fun_pow 3) (by positivity)
  rw [hder.deriv]
  field_simp
  ring

end RelativeMotionAndPWaveMatching
